import Mathlib

/-!
# Thermal-spike model of ion-beam mixing: cooling, jump count and kurtosis

At time zero an ion deposits heat es per unit length on a straight line in a cold, uniform, unbounded medium with constant conductivity Ks and heat capacity Cs per unit volume. T is the temperature at distance r from the line and time t. Atoms jump as a Poisson process with rate ns·exp(−Qs/(ks·T)), where ns is the attempt rate summed over all directions, Qs the barrier and ks Boltzmann's constant. Jumps have length bs and independent, isotropic directions. Ions arrive along parallel lines, independently and uniformly, with fluence Ps (mean number per unit area), each meeting a cold medium. With m(r) the mean number of jumps that one ion causes for an atom at distance r, e1 and e2 are the integrals of m and m² over the plane perpendicular to the line. All variables are positive.
-/

open Real

namespace ThermalSpikeModelOfIonBeam

/-- At fixed distance r, the line-spike temperature T = es/(4π·Ks·t)·exp(−u), with u = Cs·r²/(4·Ks·t), has the time derivative (u − 1)·T/t. -/
theorem line_spike_temperature_time_derivative (r t Ks Cs es : ℝ) (hr : 0 < r) (ht : 0 < t) (hKs : 0 < Ks) (hCs : 0 < Cs) (hes : 0 < es) :
    deriv (fun t ↦ es / (4 * π * Ks * t) * exp ((-Cs) * r ^ 2 / (4 * Ks * t))) t = (Cs * r ^ 2 / (4 * Ks * t) - 1) * es / (4 * π * Ks * t ^ 2) * exp ((-Cs) * r ^ 2 / (4 * Ks * t)) := by
  have hder : HasDerivAt (fun t ↦ es / (4 * π * Ks * t) * exp ((-Cs) * r ^ 2 / (4 * Ks * t))) _ t :=
    ((hasDerivAt_const _ es).fun_div ((hasDerivAt_id' _).const_mul (4 * π * Ks)) (by positivity)).fun_mul ((hasDerivAt_const _ ((-Cs) * r ^ 2)).fun_div ((hasDerivAt_id' _).const_mul (4 * Ks)) (by positivity)).exp
  rw [hder.deriv]
  field_simp
  ring

/-- With the thermal diffusivity κ = Ks/Cs and the time τ = ks·es/(4π·Ks·Qs) at which the axis has cooled to Qs/ks, the expression 2π·κ·τ²·ns for the mean number of jumps per atom per unit fluence equals ns·ks²·es²/(8π·Ks·Cs·Qs²). -/
theorem jump_count_expression_quadratic_in_deposited_heat (Ks Cs es ks Qs ns : ℝ) (hKs : 0 < Ks) (hCs : 0 < Cs) (hes : 0 < es) (hks : 0 < ks)
    (hQs : 0 < Qs) (hns : 0 < ns) :
    2 * π * (Ks / Cs) * (ks * es / (4 * π * Ks * Qs)) ^ 2 * ns = ns * ks ^ 2 * es ^ 2 / (8 * π * Ks * Cs * Qs ^ 2) := by
  field_simp
  ring

/-- Given the fourth cumulant 24·Ps·bs⁴·(e1/120 + e2/72) and the variance bs²·Ps·e1/3 of an atom's displacement along the beam, the excess kurtosis (the fourth cumulant divided by the squared variance) equals (9/5 + 3·e2/e1)/(Ps·e1). -/
theorem excess_kurtosis_from_displacement_cumulants (bs Ps e1 e2 : ℝ) (hbs : 0 < bs) (hPs : 0 < Ps) (he1 : 0 < e1) (he2 : 0 < e2) :
    24 * Ps * bs ^ 4 * (e1 / 120 + e2 / 72) / (bs ^ 2 * Ps * e1 / 3) ^ 2 = (9 / 5 + 3 * e2 / e1) / (Ps * e1) := by
  field_simp
  ring

end ThermalSpikeModelOfIonBeam
